import Mathlib

/-!
# Time to failure of a DRAM cell next to a periodically opened row

A DRAM row is cycled periodically, open for a time u and closed for a time w, switching edges included. A neighbouring cell, restored at time zero, fails once it has lost the critical charge Qs. Each activation removes a charge qs at its edges, and a current Js drains the cell while the row is open. All five quantities are positive; Qs, qs and Js are independent of the timing and of the charge already lost. Other leakage, recovery and refresh are left out, losses are deterministic means, and the number of activations is continuous.

The threshold count of activations is N = Qs/(qs + Js·u), and the time to failure is T = N·(u + w). The accumulated open time N·u is a wrong estimate of T that omits the closed intervals. The ratio qs/Js is the crossover time. Derivatives are taken with respect to u, at fixed w.
-/

open Real

namespace TimeToFailureOfADram

/-- The log–log slope of the threshold count against the open time, written as u times the derivative of ln N with respect to u, equals −u/(u + qs/Js). -/
theorem threshold_count_log_log_slope (Qs qs Js u : ℝ) (hQs : 0 < Qs) (hqs : 0 < qs) (hJs : 0 < Js) (hu : 0 < u) :
    u * deriv (fun u ↦ log (Qs / (qs + Js * u))) u = (-u) / (u + qs / Js) := by
  have hder : HasDerivAt (fun u ↦ log (Qs / (qs + Js * u))) _ u :=
    ((hasDerivAt_const _ Qs).fun_div (((hasDerivAt_id' _).const_mul Js).const_add qs) (by positivity)).log (by positivity)
  rw [hder.deriv]
  field_simp
  ring

/-- The accumulated open time N·u, the wrong estimate of the time to failure, has derivative Qs·qs/(qs + Js·u)² with respect to the open time u. -/
theorem accumulated_open_time_derivative (Qs qs Js u : ℝ) (hQs : 0 < Qs) (hqs : 0 < qs) (hJs : 0 < Js) (hu : 0 < u) :
    deriv (fun u ↦ Qs * u / (qs + Js * u)) u = Qs * qs / (qs + Js * u) ^ 2 := by
  have hder : HasDerivAt (fun u ↦ Qs * u / (qs + Js * u)) _ u :=
    ((hasDerivAt_id' _).const_mul Qs).fun_div (((hasDerivAt_id' _).const_mul Js).const_add qs) (by positivity)
  rw [hder.deriv]
  ring

/-- The time to failure equals Qs/Js times the ratio of the cycle period u + w to the sum of the open time u and the crossover time qs/Js. -/
theorem time_to_failure_in_terms_of_crossover_time (Qs qs Js u w : ℝ) (hQs : 0 < Qs) (hqs : 0 < qs) (hJs : 0 < Js) (hu : 0 < u) (hw : 0 < w) :
    Qs * (u + w) / (qs + Js * u) = Qs / Js * (u + w) / (u + qs / Js) := by
  field_simp
  ring

/-- At fixed closed time, the derivative of the time to failure with respect to the open time is Qs·((qs + Js·u) − Js·(u + w)) divided by the square of the charge lost per activation, qs + Js·u. -/
theorem time_to_failure_derivative_quotient_form (Qs qs Js u w : ℝ) (hQs : 0 < Qs) (hqs : 0 < qs) (hJs : 0 < Js) (hu : 0 < u) (hw : 0 < w) :
    deriv (fun u ↦ Qs * (u + w) / (qs + Js * u)) u = Qs * (qs + Js * u - Js * (u + w)) / (qs + Js * u) ^ 2 := by
  have hder : HasDerivAt (fun u ↦ Qs * (u + w) / (qs + Js * u)) _ u :=
    (((hasDerivAt_id' _).add_const w).const_mul Qs).fun_div (((hasDerivAt_id' _).const_mul Js).const_add qs) (by positivity)
  rw [hder.deriv]
  ring

/-- At fixed closed time, the derivative of the time to failure with respect to the open time equals Qs·(qs − Js·w)/(qs + Js·u)². -/
theorem time_to_failure_derivative_simplified (Qs qs Js u w : ℝ) (hQs : 0 < Qs) (hqs : 0 < qs) (hJs : 0 < Js) (hu : 0 < u) (hw : 0 < w) :
    deriv (fun u ↦ Qs * (u + w) / (qs + Js * u)) u = Qs * (qs - Js * w) / (qs + Js * u) ^ 2 := by
  have hder : HasDerivAt (fun u ↦ Qs * (u + w) / (qs + Js * u)) _ u :=
    (((hasDerivAt_id' _).add_const w).const_mul Qs).fun_div (((hasDerivAt_id' _).const_mul Js).const_add qs) (by positivity)
  rw [hder.deriv]
  ring

/-- When the closed time equals the crossover time qs/Js, the time to failure is Qs/Js for every positive open time. -/
theorem time_to_failure_constant_when_closed_time_is_crossover_time (Qs qs Js u : ℝ) (hQs : 0 < Qs) (hqs : 0 < qs) (hJs : 0 < Js) (hu : 0 < u) :
    Qs * (u + qs / Js) / (qs + Js * u) = Qs / Js := by
  field_simp
  ring

/-- The mean loss current Qs/T is the average of Js and qs/w, weighted by the open time u and the closed time w respectively. -/
theorem mean_loss_current_is_weighted_average (Qs qs Js u w : ℝ) (hQs : 0 < Qs) (hqs : 0 < qs) (hJs : 0 < Js) (hu : 0 < u) (hw : 0 < w) :
    Qs / (Qs * (u + w) / (qs + Js * u)) = (u * Js + w * (qs / w)) / (u + w) := by
  field_simp
  ring

/-- Taking the accumulated open time N·u for the time to failure T gives the relative error −w/(u + w), which contains none of the cell parameters Qs, qs and Js. -/
theorem relative_error_of_omitting_closed_time (Qs qs Js u w : ℝ) (hQs : 0 < Qs) (hqs : 0 < qs) (hJs : 0 < Js) (hu : 0 < u) (hw : 0 < w) :
    Qs * u / (qs + Js * u) / (Qs * (u + w) / (qs + Js * u)) - 1 = (-w) / (u + w) := by
  field_simp
  ring

end TimeToFailureOfADram
